import Mathlib

/-!
# Escape and recombination of electron–hole pairs in an irradiated oxide

Ionising radiation generates free electron–hole pairs in the oxide over the base of a bipolar transistor, at a constant rate G per volume and time. The electron and hole densities n and p are uniform, and the oxide holds no free carriers at the start. Each carrier escapes with probability 1/τ per unit time, the same for both kinds, and free carriers recombine at the rate k·n·p per volume, with k and τ constant.

In the theorems, f is the fraction of generated pairs that escape in the steady state, and g = k·G·τ² is the dimensionless generation rate. The derivative is taken with respect to g.
-/

open Real

namespace EscapeAndRecombinationOfElectronHole

/-- For g > 0, the escaping fraction f = 2/(1 + √(1 + 4g)) satisfies the steady balance f + g·f² = 1, where f is the share of pairs that escape and g·f² the share that recombine. -/
theorem escaping_fraction_satisfies_steady_balance (g f : ℝ) (hg : 0 < g) (ef : f = 2 / (1 + √(1 + 4 * g))) :
    f + g * f ^ 2 = 1 := by
  subst ef
  grind

/-- For g > 0 and f ≠ 2, the logarithmic slope of the escaping fraction, (g/f)·df/dg, equals −(1 − f)/(2 − f). -/
theorem log_slope_of_escaping_fraction (g f : ℝ) (hg : 0 < g) (hne : 2 - f ≠ 0) (ef : f = 2 / (1 + √(1 + 4 * g))) :
    g * deriv (fun g ↦ 2 / (1 + √(1 + 4 * g))) g / f = (-(1 - f)) / (2 - f) := by
  subst ef
  have hder : HasDerivAt (fun g ↦ 2 / (1 + √(1 + 4 * g))) _ g :=
    (hasDerivAt_const _ 2).fun_div (((((hasDerivAt_id' _).const_mul 4).const_add 1).sqrt (by positivity)).const_add 1) (by positivity)
  rw [hder.deriv]
  grind

end EscapeAndRecombinationOfElectronHole
